import Mathlib

/-!
# Electron and hole capture by traps at a semiconductor surface

Traps at an oxide-covered silicon surface capture and emit electrons and holes. Each trap holds at most one electron, and the traps have areal density Nt. The densities of electrons and holes at the surface are n and p, and the capture coefficients of a trap for them are cn and cp. Emission is described by n1 and p1, the electron and hole densities that would exist with the Fermi level at the effective trap level. The probability that a trap is occupied by an electron is f. It is given the value for stationary occupancy, f = (cn·n + cp·p1) / (cn·(n + n1) + cp·(p + p1)). Net capture rates are capture minus emission, per unit area. All densities and capture coefficients are positive.
-/

open Real

namespace ElectronAndHoleCaptureByTraps

/-- For the given trap occupancy f, the net rate of electron capture per unit area is Nt·cn·cp·(n·p − n1·p1) / (cn·(n + n1) + cp·(p + p1)). -/
theorem net_electron_capture_rate_at_stationary_occupancy (n p n1 p1 cn cp Nt f : ℝ) (hn : 0 < n) (hp : 0 < p) (hn1 : 0 < n1) (hp1 : 0 < p1)
    (hcn : 0 < cn) (hcp : 0 < cp) (hNt : 0 < Nt)
    (ef : f = (cn * n + cp * p1) / (cn * (n + n1) + cp * (p + p1))) :
    Nt * cn * (n * (1 - f) - n1 * f) = Nt * cn * cp * (n * p - n1 * p1) / (cn * (n + n1) + cp * (p + p1)) := by
  subst ef
  field_simp
  ring

/-- For the given trap occupancy f, the net rate of hole capture per unit area is Nt·cn·cp·(n·p − n1·p1) / (cn·(n + n1) + cp·(p + p1)). -/
theorem net_hole_capture_rate_at_stationary_occupancy (n p n1 p1 cn cp Nt f : ℝ) (hn : 0 < n) (hp : 0 < p) (hn1 : 0 < n1) (hp1 : 0 < p1)
    (hcn : 0 < cn) (hcp : 0 < cp) (hNt : 0 < Nt)
    (ef : f = (cn * n + cp * p1) / (cn * (n + n1) + cp * (p + p1))) :
    Nt * cp * (p * f - p1 * (1 - f)) = Nt * cn * cp * (n * p - n1 * p1) / (cn * (n + n1) + cp * (p + p1)) := by
  subst ef
  field_simp
  ring

end ElectronAndHoleCaptureByTraps
